import Mathlib

/-!
# Critical growth speed and net point-defect flux in a growing crystal

A crystal grows steadily from its melt; z is the distance from the interface into the crystal. Self-interstitials and vacancies drift with the lattice towards +z, diffuse with constant diffusivities dI and dV, and annihilate in pairs with recombination constant kk. Their equilibrium concentrations are cI·exp(−z/L) and cV·exp(−z/L), where cI ≠ cV are the melting-point values and L is the common decay length.

The critical growth speed is wc = (dI·cI − dV·cV)/(L·(cV − cI)). As = wc/L + dV/L² is the recombination rate per vacancy that the equilibrium vacancy profile requires at this speed, and es = As/(kk·cI) is dimensionless. The concentration profiles considered are pI = cI·(exp(−z/L) + es) for interstitials and pV = cV·exp(−z/L) for vacancies. The net flux, vacancies minus interstitials, towards +z is wc·(pV − pI) − dV·pV′ + dI·pI′, where a prime means d/dz.
-/

open Real

namespace CriticalGrowthSpeedAndNetPoint

/-- At the critical speed, (wc/L + dI/L²)·cI equals (wc/L + dV/L²)·cV. These are the recombination rates per volume that the equilibrium interstitial and vacancy profiles, respectively, require at the interface. -/
theorem required_recombination_rates_equal_at_critical_speed (L dI dV cI cV wc : ℝ) (hL : 0 < L) (hdI : 0 < dI) (hdV : 0 < dV) (hcI : 0 < cI)
    (hcV : 0 < cV) (hne : L * (cV - cI) ≠ 0)
    (ewc : wc = (dI * cI - dV * cV) / (L * (cV - cI))) :
    (wc / L + dI / L ^ 2) * cI = (wc / L + dV / L ^ 2) * cV := by
  subst ewc
  grind

/-- At the critical speed, with vacancies at equilibrium and interstitials above equilibrium by the uniform surplus es·cI, the net flux of vacancies minus interstitials equals the constant −wc·es·cI at every depth z > 0. -/
theorem net_flux_equals_minus_drift_flux_of_interstitial_surplus (z L dI dV cI cV kk wc As es pI pV : ℝ) (hz : 0 < z) (hL : 0 < L) (hdI : 0 < dI)
    (hdV : 0 < dV) (hcI : 0 < cI) (hcV : 0 < cV) (hkk : 0 < kk) (hne : L * (cV - cI) ≠ 0)
    (ewc : wc = (dI * cI - dV * cV) / (L * (cV - cI))) (eAs : As = wc / L + dV / L ^ 2)
    (ees : es = As / (kk * cI)) (epI : pI = cI * (exp ((-z) / L) + es))
    (epV : pV = cV * exp ((-z) / L)) :
    wc * (pV - pI) - dV * deriv (fun z ↦ cV * exp ((-z) / L)) z + dI * deriv (fun z ↦ cI * (exp ((-z) / L) + ((dI * cI - dV * cV) / (L * (cV - cI)) / L + dV / L ^ 2) / (kk * cI))) z = (-wc) * es * cI := by
  subst epV epI ees eAs ewc
  have hder1 : HasDerivAt (fun z ↦ cV * exp ((-z) / L)) _ z :=
    ((hasDerivAt_id' _).fun_neg.div_const L).exp.const_mul cV
  have hder2 : HasDerivAt (fun z ↦ cI * (exp ((-z) / L) + ((dI * cI - dV * cV) / (L * (cV - cI)) / L + dV / L ^ 2) / (kk * cI))) _ z :=
    (((hasDerivAt_id' _).fun_neg.div_const L).exp.add_const (((dI * cI - dV * cV) / (L * (cV - cI)) / L + dV / L ^ 2) / (kk * cI))).const_mul cI
  rw [hder1.deriv, hder2.deriv]
  grind

end CriticalGrowthSpeedAndNetPoint
